import Mathlib

/-!
# Bottom-up copper filling of a cylindrical via: floor height, floor coverage and limiting depth

A cylindrical via is filled with electroplated copper. The cavity stays a flat-floored cylinder; Rs is its initial radius, rs its current radius, and qs the initially uniform accelerator coverage, as a fraction of a monolayer. Each surface advances at a speed proportional to its coverage, so the floor height y obeys dy/drs = −θf/θw, with floor and wall coverages θf and θw. Accelerator moves with the surface and is conserved below one monolayer; any excess is lost. The floor collects accelerator from the wall it overruns. Before saturation, these premises give θw = qs·Rs/rs and θf = qs·Rs·(Rs + 2y)/rs². The fill is void-free if the floor reaches the mouth before the wall closes. For 0 < qs < 1, the model's limiting depth, taken as given here, is Rs·(1/√qs − 1/2 + qs/2).
-/

open Real

namespace BottomUpCopperFillingOfA

/-- For positive Rs, rs and qs, the floor height y = (Rs/2)·(Rs²/rs² − 1) satisfies dy/drs = −θf/θw, with the unsaturated coverages θf = qs·Rs·(Rs + 2y)/rs² and θw = qs·Rs/rs. -/
theorem floor_height_solves_unsaturated_growth_equation (Rs rs qs : ℝ) (hRs : 0 < Rs) (hrs : 0 < rs) (hqs : 0 < qs) :
    deriv (fun rs ↦ Rs / 2 * (Rs ^ 2 / rs ^ 2 - 1)) rs = (-(qs * Rs * (Rs + 2 * (Rs / 2) * (Rs ^ 2 / rs ^ 2 - 1)) / rs ^ 2)) / (qs * Rs / rs) := by
  have hder : HasDerivAt (fun rs ↦ Rs / 2 * (Rs ^ 2 / rs ^ 2 - 1)) _ rs :=
    (((hasDerivAt_const _ (Rs ^ 2)).fun_div ((hasDerivAt_id' _).fun_pow 2) (by positivity)).sub_const 1).const_mul (Rs / 2)
  rw [hder.deriv]
  field_simp
  ring

/-- For positive Rs, rs and qs and the floor height y = (Rs/2)·(Rs²/rs² − 1), the floor's initial accelerator π·Rs²·qs plus the amount 2π·Rs·qs·y collected from the wall, spread over the floor area π·rs², gives the coverage qs·(Rs/rs)⁴. -/
theorem unsaturated_floor_coverage_eq_inverse_fourth_power_of_radius (Rs rs qs : ℝ) (hRs : 0 < Rs) (hrs : 0 < rs) (hqs : 0 < qs) :
    (π * Rs ^ 2 * qs + 2 * π * Rs * qs * (Rs / 2) * (Rs ^ 2 / rs ^ 2 - 1)) / (π * rs ^ 2) = qs * (Rs / rs) ^ 4 := by
  field_simp
  ring

/-- For positive Rs and qs, the expression Rs·(1/√qs − 1/2 + qs/2) for the limiting void-free depth has the derivative (Rs/2)·(1 − 1/(√qs)³) with respect to the initial coverage qs. -/
theorem deriv_limiting_depth_wrt_initial_coverage (Rs qs : ℝ) (hRs : 0 < Rs) (hqs : 0 < qs) :
    deriv (fun qs ↦ Rs * (1 / √qs - 1 / 2 + qs / 2)) qs = Rs / 2 * (1 - 1 / (√qs) ^ 3) := by
  have hder : HasDerivAt (fun qs ↦ Rs * (1 / √qs - 1 / 2 + qs / 2)) _ qs :=
    ((((hasDerivAt_const _ 1).fun_div ((hasDerivAt_id' _).sqrt (by positivity)) (by positivity)).sub_const (1 / 2)).fun_add ((hasDerivAt_id' _).div_const 2)).const_mul Rs
  rw [hder.deriv]
  ring

end BottomUpCopperFillingOfA
